import Mathlib

/-!
# Stress relaxation in a gold film by grain-boundary diffusion

A stretched gold film of thickness H on a rigid substrate is crossed by parallel grain boundaries at fixed spacing D. Atoms diffuse along the boundaries from the free surface; the substrate blocks diffusion. Each boundary opens at a rate V, assumed independent of depth z (surface z = 0, substrate z = H). Let K = δD_bΩ/(k_BT), with boundary width δ, boundary diffusivity D_b, atomic volume Ω and thermal energy k_BT. The normal stress on a boundary, tension positive, is then (V/K)(Hz − z²/2), and V equals 3K/H² times its thickness mean. The grains respond elastically to this mean stress with modulus Mm = E/(1 − ν²) (in-plane Young's modulus E, Poisson ratio ν), so it changes at the rate −(Mm/D)V. Sg is the initial mean stress, decay the mean stress at time t, and ts the relaxation time.
-/

open Real

namespace StressRelaxationInAGoldFilm

/-- The parabolic stress profile (V/K)(Hz − z²/2) is zero at the free surface z = 0. -/
theorem stress_vanishes_at_free_surface (H V K : ℝ) (hH : 0 < H) (hV : 0 < V) (hK : 0 < K) :
    V / K * (H * 0 - 0 ^ 2 / 2) = 0 := by
  ring

/-- The derivative of the parabolic stress profile with respect to depth z is zero at the film–substrate interface z = H. -/
theorem stress_gradient_vanishes_at_substrate (H V K : ℝ) (hH : 0 < H) (hV : 0 < V) (hK : 0 < K) :
    deriv (fun z ↦ V / K * (H * z - z ^ 2 / 2)) H = 0 := by
  have hder : HasDerivAt (fun z ↦ V / K * (H * z - z ^ 2 / 2)) _ H :=
    (((hasDerivAt_id' _).const_mul H).fun_sub (((hasDerivAt_id' _).fun_pow 2).div_const 2)).const_mul (V / K)
  rw [hder.deriv]
  ring

/-- With the relaxation time ts = D·H²/(3·Mm·K), the mean stress decay = Sg·exp(−t/ts) satisfies the relaxation equation for t > 0: its time derivative equals −(Mm/D)·3K·decay/H². -/
theorem exponential_mean_stress_solves_relaxation_equation (H K Mm D Sg t ts decay : ℝ) (hH : 0 < H) (hK : 0 < K) (hMm : 0 < Mm) (hD : 0 < D)
    (hSg : 0 < Sg) (ht : 0 < t) (ets : ts = D * H ^ 2 / (3 * Mm * K))
    (edecay : decay = Sg * exp ((-t) / ts)) :
    deriv (fun t ↦ Sg * exp ((-t) / (D * H ^ 2 / (3 * Mm * K)))) t = (-Mm) / D * 3 * K * decay / H ^ 2 := by
  subst edecay ets
  have hder : HasDerivAt (fun t ↦ Sg * exp ((-t) / (D * H ^ 2 / (3 * Mm * K)))) _ t :=
    ((hasDerivAt_id' _).fun_neg.div_const (D * H ^ 2 / (3 * Mm * K))).exp.const_mul Sg
  rw [hder.deriv]
  field_simp

end StressRelaxationInAGoldFilm
